import Mathlib

/-!
# Electron occupancy of an interface trap during the step of three-level charge pumping

In three-level charge pumping, the gate of an n-channel silicon transistor first fills the interface traps with electrons and is then held at an intermediate step for a time t. The traps are independent, hold zero or one electron (degeneracy factor 1), and have an energy-independent capture cross-section. On the step they exchange electrons only with the conduction band, whose nondegenerate electrons have a constant Fermi level E_F.

For a trap at energy E, x = (E − E_F)/kT, where kT is the thermal energy. The reduced step duration is s = t/τ_F, where 1/τ_F is the electron capture rate of an empty trap. The occupancy θ is the probability that the trap holds an electron; in equilibrium it is the Fermi function θ₀ = 1/(1 + eˣ). By detailed balance the emission rate is eˣ/τ_F, so the rate equation reads dθ/ds = 1 − (1 + eˣ)θ.
-/

open Real

namespace ElectronOccupancyOfAnInterfaceTrap

/-- For the equilibrium occupancy θ₀ = 1/(1 + eˣ), the ratio (1 − θ₀)/θ₀ of the probabilities that the trap is empty and that it is full equals eˣ. -/
theorem equilibrium_empty_to_full_ratio (x : ℝ) :
    (1 - 1 / (1 + exp x)) / (1 / (1 + exp x)) = exp x := by
  field_simp
  ring

/-- For every reduced step duration s > 0, the occupancy θ = 1/(1 + eˣ) + [eˣ/(1 + eˣ)]·exp(−s(1 + eˣ)) satisfies the capture and emission rate equation dθ/ds = 1 − (1 + eˣ)θ at fixed x. -/
theorem step_occupancy_satisfies_rate_equation (x s : ℝ) (hs : 0 < s) :
    deriv (fun s ↦ 1 / (1 + exp x) + exp x / (1 + exp x) * exp ((-s) * (1 + exp x))) s = 1 - (1 + exp x) * (1 / (1 + exp x) + exp x / (1 + exp x) * exp ((-s) * (1 + exp x))) := by
  have hder : HasDerivAt (fun s ↦ 1 / (1 + exp x) + exp x / (1 + exp x) * exp ((-s) * (1 + exp x))) _ s :=
    (((hasDerivAt_id' _).fun_neg.mul_const (1 + exp x)).exp.const_mul (exp x / (1 + exp x))).const_add (1 / (1 + exp x))
  rw [hder.deriv]
  field_simp
  ring

end ElectronOccupancyOfAnInterfaceTrap
